import Mathlib

/-!
# Cooling rate that preserves metastable dopant activation

A doped layer cools linearly while its metastable excess of active dopant deactivates irreversibly, in first order, at the Arrhenius rate r = ν·exp(−E/(kT)). At least a fraction F of the excess (0 < F < 1) is to survive. For starting temperature T₀, the design cooling rate is b* = r(T₀)·kT₀²/(E·ln(1/F)).

In the theorems, nn is the prefactor ν, aa is E/k (activation energy over Boltzmann's constant), and LL is ln(1/F). Tv is the absolute temperature: the current T in the Arrhenius rate, the starting T₀ in the design rate. Ta is T₀, and x is E/(kT₀). The variable u = E/(kT) − x is the fall of ln r since cooling began, so T = Ta/(1 + u/x). Finally, z is u/x; written in u, the loss integral has the integrand exp(−u)/(1 + z)².
-/

open Real

namespace CoolingRateThatPreservesMetastableDopant

/-- The derivative of the logarithm of the Arrhenius rate with respect to temperature is E/(kT²). -/
theorem deriv_log_arrhenius_rate (Tv aa nn : ℝ) (hTv : 0 < Tv) (haa : 0 < aa) (hnn : 0 < nn) :
    deriv (fun Tv ↦ log (nn * exp ((-aa) / Tv))) Tv = aa / Tv ^ 2 := by
  have hder : HasDerivAt (fun Tv ↦ log (nn * exp ((-aa) / Tv))) _ Tv :=
    (((hasDerivAt_const _ (-aa)).fun_div (hasDerivAt_id' _) (by positivity)).exp.const_mul nn).log (by positivity)
  rw [hder.deriv]
  field_simp
  ring

/-- For u > 0, the temperature Ta/(1 + u/x) has the derivative −(Ta/x)/(1 + u/x)² with respect to u, the fall of ln r. -/
theorem deriv_temperature_wrt_log_rate_drop (u x Ta : ℝ) (hu : 0 < u) (hx : 0 < x) (hTa : 0 < Ta) :
    deriv (fun u ↦ Ta / (1 + u / x)) u = (-(Ta / x)) / (1 + u / x) ^ 2 := by
  have hder : HasDerivAt (fun u ↦ Ta / (1 + u / x)) _ u :=
    (hasDerivAt_const _ Ta).fun_div (((hasDerivAt_id' _).div_const x).const_add 1) (by positivity)
  rw [hder.deriv]
  ring

/-- The product of 1 − 2z and (1 + z)², the denominator of the weight in the loss integral, equals 1 − 3z² − 2z³. -/
theorem linear_factor_times_weight_denominator_expansion (z : ℝ) (hz : 0 < z) :
    (1 - 2 * z) * (1 + z) ^ 2 = 1 - 3 * z ^ 2 - 2 * z ^ 3 := by
  ring

/-- At fixed ν, E and F, the derivative of the logarithm of the design cooling rate b* with respect to the starting temperature T₀ is (E/(kT₀²))·(1 + 2kT₀/E). -/
theorem deriv_log_design_rate_wrt_starting_temperature (Tv aa nn LL : ℝ) (hTv : 0 < Tv) (haa : 0 < aa) (hnn : 0 < nn) (hLL : 0 < LL) :
    deriv (fun Tv ↦ log (nn * exp ((-aa) / Tv) * Tv ^ 2 / (aa * LL))) Tv = aa / Tv ^ 2 * (1 + 2 * Tv / aa) := by
  have hder : HasDerivAt (fun Tv ↦ log (nn * exp ((-aa) / Tv) * Tv ^ 2 / (aa * LL))) _ Tv :=
    (((((hasDerivAt_const _ (-aa)).fun_div (hasDerivAt_id' _) (by positivity)).exp.const_mul nn).fun_mul ((hasDerivAt_id' _).fun_pow 2)).div_const (aa * LL)).log (by positivity)
  rw [hder.deriv]
  field_simp
  ring

end CoolingRateThatPreservesMetastableDopant
